import Mathlib

/-!
# Thermal NO formation with steady N atoms

In hot burnt gas, NO forms by three reversible steps: O + N₂ ⇌ NO + N (1), N + O₂ ⇌ NO + O (2) and N + OH ⇌ NO + H (3). N₂ and O₂ are held fixed, and O, OH and H have their equilibrium concentrations.

The symbol y is [NO]/[NO]eq, where eq marks equilibrium with the fixed N₂ and O₂. The forward rate of step 1 is r = k₁[O]eq[N₂], and s = (k₂[O₂] + k₃[OH]eq)[N]eq is the joint forward rate of steps 2 and 3 at the equilibrium concentration of N. Here k₁, k₂ and k₃ are the forward rate constants.

With n = [N]/[N]eq, the net rate of step 1 is r(1 − yn), and that of steps 2 and 3 together is s(n − y). Their sum is d[NO]/dt, and the first minus the second is d[N]/dt. Both theorems use n = (r/s + y)/(1 + ry/s).
-/

open Real

namespace ThermalNoFormationWithSteadyN

/-- When [N]/[N]eq equals (r/s + y)/(1 + ry/s), the net formation rate of N atoms is zero. -/
theorem n_atom_balance_eq_zero (y r s : ℝ) (hy : 0 < y) (hr : 0 < r) (hs : 0 < s) :
    r * (1 - y * (r / s + y) / (1 + r * y / s)) - s * ((r / s + y) / (1 + r * y / s) - y) = 0 := by
  field_simp
  ring

/-- When [N]/[N]eq has the value (r/s + y)/(1 + ry/s), the net formation rate of NO from the three steps is 2r(1 − y²)/(1 + ry/s). -/
theorem no_formation_rate_at_steady_n (y r s : ℝ) (hy : 0 < y) (hr : 0 < r) (hs : 0 < s) :
    r * (1 - y * (r / s + y) / (1 + r * y / s)) + s * ((r / s + y) / (1 + r * y / s) - y) = 2 * r * (1 - y ^ 2) / (1 + r * y / s) := by
  field_simp
  ring

end ThermalNoFormationWithSteadyN
